import Mathlib

/-!
# Steps in the long-range Hartree–Fock induction energy of an atom and a point charge

A spherical atom at the origin is polarised by a point charge q at distance Rr on the z axis (atomic units, fixed nuclei, nonrelativistic). Fz is the z component of the charge's electric field at the nucleus.

For ground-state hydrogen, r is the electron–nucleus distance. The first-order wavefunction is the ground state times a multipole sum whose dipole and quadrupole terms have radial factors r + r²/2 and r²/2 + r³/3. The dipole and quadrupole operators have radial factors r and r². These enter the third-order energy that defines the dipole–dipole–quadrupole hyperpolarisability B.

In a model atom, each electron is bound harmonically with force constant kk. A uniform field Ff along z adds the potential energy Ff·z, where z is the electron's coordinate along the field.
-/

open Real

namespace StepsInTheLongRangeHartree

/-- For a positive charge q at distance Rr > 0, the field at the nucleus, defined as minus the z derivative of the potential q/(Rr − z) at z = 0, is Fz = −q/Rr². -/
theorem field_of_point_charge_at_nucleus (q Rr Fz : ℝ) (hq : 0 < q) (hRr : 0 < Rr) (hne : Rr - 0 ≠ 0)
    (eFz : Fz = -deriv (fun z ↦ q / (Rr - z)) 0) :
    Fz = (-q) / Rr ^ 2 := by
  subst eFz
  have hder : HasDerivAt (fun z ↦ q / (Rr - z)) _ 0 :=
    (hasDerivAt_const _ q).fun_div ((hasDerivAt_id' _).const_sub Rr) (by positivity)
  rw [hder.deriv]
  ring

/-- For r > 0, the radial factors of the two terms in hydrogen's hyperpolarisability B, r²(r + r²/2)² and 2r(r + r²/2)(r²/2 + r³/3), add up to 2r⁴ + (13/6)r⁵ + (7/12)r⁶. -/
theorem hydrogen_hyperpolarisability_radial_factors_sum (r : ℝ) (hr : 0 < r) :
    r ^ 2 * (r + r ^ 2 / 2) ^ 2 + 2 * r * (r + r ^ 2 / 2) * (r ^ 2 / 2 + r ^ 3 / 3) = 2 * r ^ 4 + 13 * r ^ 5 / 6 + 7 * r ^ 6 / 12 := by
  ring

/-- For positive kk and Ff, the potential energy along z of a harmonically bound electron in a uniform field, ½kk·z² + Ff·z, equals a harmonic well with the same force constant, centred at z = −Ff/kk and lowered by Ff²/(2kk). -/
theorem harmonic_potential_in_uniform_field_is_shifted_and_lowered (z Ff kk : ℝ) (hFf : 0 < Ff) (hkk : 0 < kk) :
    kk * (z + Ff / kk) ^ 2 / 2 - Ff ^ 2 / (2 * kk) = kk * z ^ 2 / 2 + Ff * z := by
  field_simp
  ring

end StepsInTheLongRangeHartree
